import Mathlib

/-!
# Steady growth of silicon nitride with two incomplete half-reactions

Silicon nitride is deposited in cycles of a silicon tetrachloride pulse and an ammonia pulse, separated by purges. A fixed number of surface sites are each in an amine or a chloride state. The precursor pulse converts a fraction m of the amine sites present into chloride sites, capturing one silicon atom per conversion. The ammonia pulse converts a fraction w of the chloride sites present back into amine sites. Both fractions are the same in every cycle, and nothing else changes the sites.

In the repeating state, xs = w/Dn is the amine fraction of all sites just before the precursor pulse, and ys = m/Dn is the chloride fraction just before the ammonia pulse, with Dn = m + w − m·w. The growth per cycle relative to full saturation is m·w/(m + w − m·w).
-/

open Real

namespace SteadyGrowthOfSiliconNitrideWith

/-- The derivative of the relative growth per cycle with respect to the precursor conversion m, at fixed ammonia conversion w, equals the square of the steady amine fraction before the precursor pulse. -/
theorem deriv_growth_precursor_conversion_eq_amine_fraction_sq (m w Dn xs : ℝ) (hm : 0 < m) (hw : 0 < w) (hne : Dn ≠ 0) (hne1 : m + w - m * w ≠ 0)
    (eDn : Dn = m + w - m * w) (exs : xs = w / Dn) :
    deriv (fun m ↦ m * w / (m + w - m * w)) m = xs ^ 2 := by
  subst exs eDn
  have hder : HasDerivAt (fun m ↦ m * w / (m + w - m * w)) _ m :=
    ((hasDerivAt_id' _).mul_const w).fun_div (((hasDerivAt_id' _).add_const w).fun_sub ((hasDerivAt_id' _).mul_const w)) hne1
  rw [hder.deriv]
  field_simp
  ring

/-- The derivative of the relative growth per cycle with respect to the ammonia conversion w, at fixed precursor conversion m, equals the square of the steady chloride fraction before the ammonia pulse. -/
theorem deriv_growth_ammonia_conversion_eq_chloride_fraction_sq (m w Dn ys : ℝ) (hm : 0 < m) (hw : 0 < w) (hne : Dn ≠ 0) (hne1 : m + w - m * w ≠ 0)
    (eDn : Dn = m + w - m * w) (eys : ys = m / Dn) :
    deriv (fun w ↦ m * w / (m + w - m * w)) w = ys ^ 2 := by
  subst eys eDn
  have hder : HasDerivAt (fun w ↦ m * w / (m + w - m * w)) _ w :=
    ((hasDerivAt_id' _).const_mul m).fun_div (((hasDerivAt_id' _).const_add m).fun_sub ((hasDerivAt_id' _).const_mul m)) hne1
  rw [hder.deriv]
  field_simp
  ring

end SteadyGrowthOfSiliconNitrideWith
